import Mathlib

/-!
# Series coefficients for dopant diffusion with a power-law diffusivity

A dopant diffuses from a surface held at the constant concentration C_s into an initially undoped semiconductor. Its diffusivity is D_s (C/C_s)^g, where C is the concentration and D_s the diffusivity at the surface. The profile ends at a front at depth x_j. With y = 1 − x/x_j, where x is the depth below the surface, the scaled diffusivity ratio v = (C/C_s)^g · D_s t/x_j² at time t obeys v v″ + v′²/g − (1 − y) v′/2 = 0, where primes denote derivatives with respect to y. It is expanded as v = Σ a_k y^k from k = 1, with a₁ = g/2 and a₂ = −g/(4(g + 1)). The coefficient of yⁿ in the equation must vanish, which for n ≥ 3 gives aₙ₊₁ from the earlier coefficients. In the theorems, g is the exponent of the diffusivity and n is this order, both taken as positive real numbers.
-/

open Real

namespace SeriesCoefficientsForDopantDiffusionWith

/-- At order yⁿ, the terms with a₂aₙ and the term n aₙ/2, moved to the side opposite aₙ₊₁, combine into aₙ times the factor (g(n − 1)(n − 2) + 2n)/(4(g + 1)). -/
theorem factor_of_a_n_in_series_recursion (g n : ℝ) (hg : 0 < g) (hn : 0 < n) :
    (n * (n - 1) + 2 + 4 * n / g) * g / (4 * (g + 1)) - n / 2 = (g * (n - 1) * (n - 2) + 2 * n) / (4 * (g + 1)) := by
  field_simp
  ring

/-- The difference between (n + 1)(gn + 1), which is twice the factor of aₙ₊₁ in the recursion, and g(n − 1)(n − 2) + 2n, the numerator of the factor of aₙ, equals g(4n − 2) − (n − 1). -/
theorem difference_of_recursion_factors (g n : ℝ) (hg : 0 < g) (hn : 0 < n) :
    (n + 1) * (g * n + 1) - g * (n - 1) * (n - 2) - 2 * n = g * (4 * n - 2) - (n - 1) := by
  ring

end SeriesCoefficientsForDopantDiffusionWith
